import Mathlib

/-!
# Temperature dependence of the lognormal width of electromigration lifetimes

The electromigration lifetime of a capped Cu line is A·exp(be·E), where be = 1/(kq·Tq), with Boltzmann's constant kq and absolute temperature Tq. Across lines, ln A and the activation energy E are independent and normal, with temperature-independent standard deviations a and sg. Then q = be·(E − mean E) has standard deviation b = be·sg, and y = ln(lifetime/median) is q plus the deviation of ln A from its mean. The joint density of y and q is proportional to exp(−Q/2), where Q = (y−q)²/a² + q²/b². The lognormal width is s = √(a²+b²). The ratio of test to use temperature is th. For two tests, b1+b2 is the colder one's value of be; the hotter one's is b1 or b2, as stated. Where r appears, ln A and E are instead jointly normal with correlation coefficient r.
-/

open Real

namespace TemperatureDependenceOfTheLognormalWidth

/-- The normal density of the energy deviation, with standard deviation sg, evaluated at q/be and divided by be, equals the normal density of q with mean zero and standard deviation be·sg. -/
theorem rescaled_energy_density_is_normal (q sg be : ℝ) (hsg : 0 < sg) (hbe : 0 < be) :
    exp ((-(q / be) ^ 2) / (2 * sg ^ 2)) / (√(2 * π) * sg) / be = exp ((-q ^ 2) / (2 * (be * sg) ^ 2)) / (√(2 * π) * be * sg) := by
  ring

/-- Ordered in powers of q, the quadratic form Q of the joint density has the quadratic coefficient 1/a² + 1/b², the linear coefficient −2y/a² and the constant term y²/a². -/
theorem joint_quadratic_form_in_powers_of_q (y q a b : ℝ) (ha : 0 < a) (hb : 0 < b) :
    (y - q) ^ 2 / a ^ 2 + q ^ 2 / b ^ 2 = (1 / a ^ 2 + 1 / b ^ 2) * q ^ 2 - 2 * y * q / a ^ 2 + y ^ 2 / a ^ 2 := by
  ring

/-- Completing the square in q writes Q as (q − b²y/s²)²·s²/(a²b²) plus the remainder y²/a² − b²y²/(a²s²), where s² = a² + b². -/
theorem joint_quadratic_form_complete_square (y q a b : ℝ) (ha : 0 < a) (hb : 0 < b) :
    (y - q) ^ 2 / a ^ 2 + q ^ 2 / b ^ 2 = (q - b ^ 2 * y / (a ^ 2 + b ^ 2)) ^ 2 * (a ^ 2 + b ^ 2) / (a ^ 2 * b ^ 2) + y ^ 2 / a ^ 2 - b ^ 2 * y ^ 2 / (a ^ 2 * (a ^ 2 + b ^ 2)) := by
  field_simp
  ring

/-- The quadratic form Q is the sum of y²/(a² + b²), which does not contain q, and the square of q − b²y/(a² + b²) multiplied by (a² + b²)/(a²b²). -/
theorem joint_quadratic_form_splits (y q a b : ℝ) (ha : 0 < a) (hb : 0 < b) :
    (y - q) ^ 2 / a ^ 2 + q ^ 2 / b ^ 2 = y ^ 2 / (a ^ 2 + b ^ 2) + (q - b ^ 2 * y / (a ^ 2 + b ^ 2)) ^ 2 * (a ^ 2 + b ^ 2) / (a ^ 2 * b ^ 2) := by
  field_simp
  ring

/-- At fixed a and sg, the derivative of the width s = √(a² + (sg/(kq·Tq))²) with respect to the temperature Tq is −sg²/(kq²·Tq³·s). -/
theorem width_temperature_derivative (a sg Tq kq : ℝ) (ha : 0 < a) (hsg : 0 < sg) (hTq : 0 < Tq) (hkq : 0 < kq) :
    deriv (fun Tq ↦ √(a ^ 2 + (sg / (kq * Tq)) ^ 2)) Tq = (-sg ^ 2) / (kq ^ 2 * Tq ^ 3 * √(a ^ 2 + (sg / (kq * Tq)) ^ 2)) := by
  have hder : HasDerivAt (fun Tq ↦ √(a ^ 2 + (sg / (kq * Tq)) ^ 2)) _ Tq :=
    ((((hasDerivAt_const _ sg).fun_div ((hasDerivAt_id' _).const_mul kq) (by positivity)).fun_pow 2).const_add (a ^ 2)).sqrt (by positivity)
  rw [hder.deriv]
  grind

/-- With b taken at the test temperature, so that it becomes b·th in use, the ratio of the squared width in use to that in the test is 1 + η·(th² − 1). Here η = b²/(a² + b²) is the activation energy's share of the variance in the test. -/
theorem use_to_test_squared_width_ratio (a b th : ℝ) (ha : 0 < a) (hb : 0 < b) (hth : 0 < th) :
    (a ^ 2 + (b * th) ^ 2) / (a ^ 2 + b ^ 2) = 1 + b ^ 2 / (a ^ 2 + b ^ 2) * (th ^ 2 - 1) := by
  field_simp
  ring

/-- For two tests at be = b1 and be = b1 + b2, the difference of the squared widths divided by the difference of the values of be² equals sg², the variance of the activation energy. -/
theorem energy_variance_from_two_widths (a sg b1 b2 : ℝ) (ha : 0 < a) (hsg : 0 < sg) (hb1 : 0 < b1) (hb2 : 0 < b2)
    (hne : b1 ^ 2 - (b1 + b2) ^ 2 ≠ 0) :
    (a ^ 2 + b1 ^ 2 * sg ^ 2 - (a ^ 2 + (b1 + b2) ^ 2 * sg ^ 2)) / (b1 ^ 2 - (b1 + b2) ^ 2) = sg ^ 2 := by
  field_simp
  ring

/-- For two tests at β₁ = b1 + b2 and β₂ = b2, with widths s₁ and s₂, the combination (β₁²s₂² − β₂²s₁²)/(β₁² − β₂²) equals a², the variance of ln A. -/
theorem prefactor_variance_from_two_widths (a sg b1 b2 : ℝ) (ha : 0 < a) (hsg : 0 < sg) (hb1 : 0 < b1) (hb2 : 0 < b2)
    (hne : (b1 + b2) ^ 2 - b2 ^ 2 ≠ 0) :
    ((b1 + b2) ^ 2 * (a ^ 2 + b2 ^ 2 * sg ^ 2) - b2 ^ 2 * (a ^ 2 + (b1 + b2) ^ 2 * sg ^ 2)) / ((b1 + b2) ^ 2 - b2 ^ 2) = a ^ 2 := by
  field_simp
  ring

/-- The squared width with correlation r, a²(1 − r²) + (be·sg + r·a)², equals the uncorrelated value a² + (sg·be)² plus the cross term 2·r·a·sg·be. -/
theorem correlated_squared_width_expansion (r a sg be : ℝ) (ha : 0 < a) (hsg : 0 < sg) (hbe : 0 < be) :
    a ^ 2 * (1 - r ^ 2) + (be * sg + r * a) ^ 2 = a ^ 2 + 2 * r * a * sg * be + (sg * be) ^ 2 := by
  ring

/-- At fixed a, sg and r, the derivative of the squared width a²(1 − r²) + (be·sg + r·a)² with respect to be is 2·sg·(be·sg + r·a). -/
theorem correlated_squared_width_derivative (r a sg be : ℝ) (ha : 0 < a) (hsg : 0 < sg) (hbe : 0 < be) :
    deriv (fun be ↦ a ^ 2 * (1 - r ^ 2) + (be * sg + r * a) ^ 2) be = 2 * sg * (be * sg + r * a) := by
  have hder : HasDerivAt (fun be ↦ a ^ 2 * (1 - r ^ 2) + (be * sg + r * a) ^ 2) _ be :=
    ((((hasDerivAt_id' _).mul_const sg).add_const (r * a)).fun_pow 2).const_add (a ^ 2 * (1 - r ^ 2))
  rw [hder.deriv]
  ring

end TemperatureDependenceOfTheLognormalWidth
